import Mathlib

/-!
# Yield of a reactive intermediate in a heated flow tube with wall loss

A gas A in steady, isothermal, isobaric plug flow through a tube decomposes to an intermediate I, which is lost to the wall. Both steps are first order, with rate constants ka (decomposition) and kb (wall loss). The feed contains no I. After travel time t, for ka ≠ kb, the yield (molecules of I passing per molecule of A fed) is y = ka/(kb−ka)·(exp(−ka·t)−exp(−kb·t)). With r = kb/ka, the maximum yield Y satisfies ln Y = r·ln(r)/(1−r).

For Arrhenius decomposition and a constant loss probability per wall collision, r is proportional to √Ts·exp(Es/Ts). Here Ts is the absolute temperature and Es is the activation energy divided by Boltzmann's constant, both in the same unit.

If the feed instead divides into separate streams with exponentially distributed travel times of mean tau, each exp(−k·t) in y averages to 1/(1+k·tau).
-/

open Real

namespace YieldOfAReactiveIntermediateIn

/-- For unequal rate constants and t > 0, the yield satisfies dy/dt = ka·exp(−ka·t) − kb·y: the supply from decomposition minus the loss to the wall. -/
theorem yield_satisfies_rate_equation (ka kb t : ℝ) (hka : 0 < ka) (hkb : 0 < kb) (ht : 0 < t) (hne : kb - ka ≠ 0) :
    deriv (fun t ↦ ka / (kb - ka) * (exp ((-ka) * t) - exp ((-kb) * t))) t = ka * exp ((-ka) * t) - kb * ka / (kb - ka) * (exp ((-ka) * t) - exp ((-kb) * t)) := by
  have hder : HasDerivAt (fun t ↦ ka / (kb - ka) * (exp ((-ka) * t) - exp ((-kb) * t))) _ t :=
    (((hasDerivAt_id' _).const_mul (-ka)).exp.fun_sub ((hasDerivAt_id' _).const_mul (-kb)).exp).const_mul (ka / (kb - ka))
  rw [hder.deriv]
  field_simp
  ring

/-- For unequal rate constants and t > 0, the slope dy/dt divided by ka equals exp(−kb·t) − y, the gap between the curve of pure wall loss and the yield. -/
theorem yield_slope_over_ka_eq_gap_to_pure_decay (ka kb t : ℝ) (hka : 0 < ka) (hkb : 0 < kb) (ht : 0 < t) (hne : kb - ka ≠ 0) :
    deriv (fun t ↦ ka / (kb - ka) * (exp ((-ka) * t) - exp ((-kb) * t))) t / ka = exp ((-kb) * t) - ka / (kb - ka) * (exp ((-ka) * t) - exp ((-kb) * t)) := by
  have hder : HasDerivAt (fun t ↦ ka / (kb - ka) * (exp ((-ka) * t) - exp ((-kb) * t))) _ t :=
    (((hasDerivAt_id' _).const_mul (-ka)).exp.fun_sub ((hasDerivAt_id' _).const_mul (-kb)).exp).const_mul (ka / (kb - ka))
  rw [hder.deriv]
  field_simp
  ring

/-- For a positive ratio r ≠ 1, the derivative of ln Y = r·ln(r)/(1 − r) with respect to r is (ln(r) − (r − 1))/(1 − r)². -/
theorem deriv_log_max_yield_wrt_rate_ratio (r : ℝ) (hr : 0 < r) (hne : 1 - r ≠ 0) (hne1 : (1 - r) ^ 2 ≠ 0) :
    deriv (fun r ↦ r * log r / (1 - r)) r = (log r - (r - 1)) / (1 - r) ^ 2 := by
  have hder : HasDerivAt (fun r ↦ r * log r / (1 - r)) _ r :=
    ((hasDerivAt_id' _).fun_mul ((hasDerivAt_id' _).log (by positivity))).fun_div ((hasDerivAt_id' _).const_sub 1) hne
  rw [hder.deriv]
  field_simp
  ring

/-- The logarithm of √Ts·exp(Es/Ts), the temperature-dependent factor of the ratio r, has derivative 1/(2·Ts) − Es/Ts² with respect to Ts. -/
theorem deriv_log_rate_ratio_wrt_temperature (Ts Es : ℝ) (hTs : 0 < Ts) (hEs : 0 < Es) :
    deriv (fun Ts ↦ log (√Ts * exp (Es / Ts))) Ts = 1 / (2 * Ts) - Es / Ts ^ 2 := by
  have hder : HasDerivAt (fun Ts ↦ log (√Ts * exp (Es / Ts))) _ Ts :=
    (((hasDerivAt_id' _).sqrt (by positivity)).fun_mul ((hasDerivAt_const _ Es).fun_div (hasDerivAt_id' _) (by positivity)).exp).log (by positivity)
  rw [hder.deriv]
  field_simp
  rw [Real.sq_sqrt (by positivity)]
  ring

/-- For unequal rate constants, the expression ka/(kb − ka)·(1/(1 + ka·tau) − 1/(1 + kb·tau)) for the yield averaged over exponentially distributed travel times equals the reciprocal of 1 + kb/ka + kb·tau + 1/(ka·tau). -/
theorem averaged_yield_reciprocal_form (ka kb tau : ℝ) (hka : 0 < ka) (hkb : 0 < kb) (htau : 0 < tau) (hne : kb - ka ≠ 0) :
    ka / (kb - ka) * (1 / (1 + ka * tau) - 1 / (1 + kb * tau)) = 1 / (1 + kb / ka + kb * tau + 1 / (ka * tau)) := by
  field_simp
  ring

end YieldOfAReactiveIntermediateIn
